import Mathlib

/-!
# Energies and neutral fraction of an amphoteric dangling bond

Identical, independent dangling bonds each hold n = 0, 1 or 2 electrons (charges +e, 0, −e; degeneracies 1, 2, 1) in equilibrium at temperature T and Fermi level E_F. At atomic displacement q, a centre's potential energy is

V_n(q) = n·eps + n(n−1)·Urep/2 + kap·q²/2 − lm·(n−1)·q,

where eps is the orbital energy at q = 0, Urep the electron repulsion, kap the stiffness and lm the force on q per added electron. Between relaxed states, adding the first electron costs E and the second E+U, where U is the correlation energy. With Boltzmann's constant k, define b = 1/(kT), a = exp(−U/(2kT)) and y = (E_F−E−U/2)/(kT). The Gibbs distribution gives the neutral fraction f₀ = 1/(1+a·cosh y), with peak value f_max = 1/(1+a) at y = 0; these expressions are taken as given.
-/

open Real

namespace EnergiesAndNeutralFractionOfAn

/-- The potential energy V_n(q) is a parabola of stiffness kap centred at q = (n−1)·lm/kap, where its value is n·eps + n(n−1)·Urep/2 − (n−1)²·lm²/(2·kap). -/
theorem potential_energy_eq_shifted_parabola (q eps Urep kap lm n : ℝ) (hkap : 0 < kap) (hlm : 0 < lm) :
    n * eps + n * (n - 1) * Urep / 2 + kap * q ^ 2 / 2 - lm * (n - 1) * q = n * eps + n * (n - 1) * Urep / 2 - (n - 1) ^ 2 * lm ^ 2 / (2 * kap) + kap * (q - (n - 1) * lm / kap) ^ 2 / 2 := by
  field_simp
  ring

/-- The q-dependent part of V_n has zero derivative with respect to q at the relaxed displacement q = (n−1)·lm/kap. The equation is written with lm added to both sides. -/
theorem potential_slope_vanishes_at_relaxed_displacement (kap lm n : ℝ) (hkap : 0 < kap) (hlm : 0 < lm) :
    deriv (fun q ↦ kap * q ^ 2 / 2 - lm * (n - 1) * q) ((n - 1) * lm / kap) + lm = lm := by
  have hder : HasDerivAt (fun q ↦ kap * q ^ 2 / 2 - lm * (n - 1) * q) _ ((n - 1) * lm / kap) :=
    ((((hasDerivAt_id' _).fun_pow 2).const_mul kap).div_const 2).fun_sub ((hasDerivAt_id' _).const_mul (lm * (n - 1)))
  rw [hder.deriv]
  grind

/-- The one-electron level E = V₁(0) − V₀(−lm/kap) equals the orbital energy eps plus the relaxation energy lm²/(2·kap). -/
theorem one_electron_level_eq_orbital_plus_relaxation_energy (eps kap lm : ℝ) (hkap : 0 < kap) (hlm : 0 < lm) :
    eps + kap * 0 ^ 2 / 2 - (kap * ((-lm) / kap) ^ 2 / 2 + lm * ((-lm) / kap)) = eps + lm ^ 2 / (2 * kap) := by
  field_simp
  ring

/-- The energy U = V₂(lm/kap) + V₀(−lm/kap) − 2·V₁(0) needed to turn two relaxed neutral centres into a relaxed negative and a relaxed positive centre equals Urep − lm²/kap. -/
theorem correlation_energy_eq_repulsion_minus_twice_relaxation_energy (eps Urep kap lm : ℝ) (hkap : 0 < kap) (hlm : 0 < lm) :
    2 * eps + Urep + kap * (lm / kap) ^ 2 / 2 - lm * (lm / kap) + (kap * ((-lm) / kap) ^ 2 / 2 + lm * ((-lm) / kap)) - 2 * eps = Urep - lm ^ 2 / kap := by
  field_simp
  ring

/-- With E = eps + lm²/(2·kap) and U = Urep − lm²/kap, the midpoint level E + U/2 equals eps + Urep/2, which depends on neither the coupling lm nor the stiffness kap. -/
theorem midpoint_level_independent_of_coupling (eps Urep kap lm : ℝ) (hkap : 0 < kap) (hlm : 0 < lm) :
    eps + lm ^ 2 / (2 * kap) + (Urep - lm ^ 2 / kap) / 2 = eps + Urep / 2 := by
  ring

/-- At fixed a > 0, the derivative of the neutral fraction 1/(1 + a·cosh y) with respect to the reduced Fermi level y is −a·sinh y/(1 + a·cosh y)². -/
theorem deriv_neutral_fraction_wrt_reduced_fermi_level (y a : ℝ) (ha : 0 < a) :
    deriv (fun y ↦ 1 / (1 + a * cosh y)) y = (-a) * sinh y / (1 + a * cosh y) ^ 2 := by
  have hder : HasDerivAt (fun y ↦ 1 / (1 + a * cosh y)) _ y :=
    (hasDerivAt_const _ 1).fun_div (((hasDerivAt_id' _).cosh.const_mul a).const_add 1) (by positivity)
  rw [hder.deriv]
  ring

/-- For f_max = 1/(1 + exp(−b·U/2)) at fixed U, the activation energy −d(ln f_max)/db equals −(U/2)·(1 − f_max). -/
theorem activation_energy_of_peak_neutral_fraction (U b : ℝ) (hb : 0 < b) :
    -deriv (fun b ↦ -log (1 + exp ((-b) * U / 2))) b = (-(U / 2)) * (1 - 1 / (1 + exp ((-b) * U / 2))) := by
  have hder : HasDerivAt (fun b ↦ -log (1 + exp ((-b) * U / 2))) _ b :=
    (((((hasDerivAt_id' _).fun_neg.mul_const U).div_const 2).exp.const_add 1).log (by positivity)).fun_neg
  rw [hder.deriv]
  field_simp
  ring

end EnergiesAndNeutralFractionOfAn
